import Mathlib

/-!
# The passivation floor of a Si–SiO₂ interface under atomic hydrogen

At a Si–SiO₂ interface, atomic hydrogen passivates bare silicon dangling bonds (cross-section s1) and strips passivated ones (cross-section s2). Sites are identical and independent, cross-sections and temperature are constant during exposure, and other reactions are excluded. With r = s2/s1 and scaled fluence x = s1 × hydrogen fluence, the bare fraction th obeys d(th)/dx = r(1 − th) − th. Its initial value is p0, its stationary value (the floor) is fl = r/(1 + r), and thb is the bare fraction for a fully bare start.

For Arrhenius cross-sections, r = A·exp(−ΔE/(k_B·T)), with A the constant prefactor ratio and ΔE > 0 the stripping barrier minus the passivation barrier; fT is the resulting floor. The symbol z means a cross-section ratio in the ratio-inversion identity, ΔE/k_B in the derivative with respect to temperature y = T, and ΔE/(k_B·T) elsewhere.
-/

open Real

namespace ThePassivationFloorOfASi

/-- The bare fraction th = fl + (p0 − fl)·exp(−(1 + r)x) satisfies the site balance d(th)/dx = r(1 − th) − th. -/
theorem bare_fraction_satisfies_rate_equation (x r p0 fl th : ℝ) (hx : 0 < x) (hr : 0 < r) (hp0 : 0 < p0) (efl : fl = r / (1 + r))
    (eth : th = fl + (p0 - fl) * exp ((-(1 + r)) * x)) :
    deriv (fun x ↦ r / (1 + r) + (p0 - r / (1 + r)) * exp ((-(1 + r)) * x)) x = r * (1 - th) - th := by
  subst eth efl
  have hder : HasDerivAt (fun x ↦ r / (1 + r) + (p0 - r / (1 + r)) * exp ((-(1 + r)) * x)) _ x :=
    (((hasDerivAt_id' _).const_mul (-(1 + r))).exp.const_mul (p0 - r / (1 + r))).const_add (r / (1 + r))
  rw [hder.deriv]
  field_simp
  ring

/-- At zero fluence, the expression for the bare fraction equals the initial value p0. -/
theorem bare_fraction_at_zero_fluence (r p0 : ℝ) (hr : 0 < r) (hp0 : 0 < p0) :
    r / (1 + r) + (p0 - r / (1 + r)) * exp ((-(1 + r)) * 0) = p0 := by
  norm_num

/-- With r = s2/s1, the floor r/(1 + r) equals s2/(s1 + s2). -/
theorem floor_in_terms_of_cross_sections (s1 s2 : ℝ) (hs1 : 0 < s1) (hs2 : 0 < s2) :
    s2 / s1 / (1 + s2 / s1) = s2 / (s1 + s2) := by
  field_simp

/-- For a fully bare start, p0 = 1, the bare fraction equals (r + exp(−(1 + r)x))/(1 + r). -/
theorem bare_fraction_for_bare_start (x r thb : ℝ) (hx : 0 < x) (hr : 0 < r)
    (ethb : thb = (r + exp ((-(1 + r)) * x)) / (1 + r)) :
    r / (1 + r) + (1 - r / (1 + r)) * exp ((-(1 + r)) * x) = thb := by
  subst ethb
  field_simp
  ring

/-- For a fully bare start, the relative excess of the bare fraction over the floor is exp(−(1 + r)x)/r. -/
theorem relative_excess_over_floor_for_bare_start (x r fl thb : ℝ) (hx : 0 < x) (hr : 0 < r) (efl : fl = r / (1 + r))
    (ethb : thb = (r + exp ((-(1 + r)) * x)) / (1 + r)) :
    (thb - fl) / fl = exp ((-(1 + r)) * x) / r := by
  subst ethb efl
  field_simp
  ring

/-- The floor at the inverted cross-section ratio 1/z equals one minus the floor at the ratio z. -/
theorem floor_complemented_by_ratio_inversion (z : ℝ) (hz : 0 < z) :
    1 / z / (1 + 1 / z) = 1 - z / (1 + z) := by
  field_simp
  ring

/-- The estimate r exceeds the floor by the fraction r of the floor's true value. -/
theorem relative_error_of_first_order_floor_estimate (r fl : ℝ) (hr : 0 < r) (efl : fl = r / (1 + r)) :
    (r - fl) / fl = r := by
  subst efl
  field_simp
  ring

/-- The estimate r − r² falls below the floor by the fraction r² of the floor's true value. -/
theorem relative_error_of_second_order_floor_estimate (r fl : ℝ) (hr : 0 < r) (efl : fl = r / (1 + r)) :
    (fl - (r - r ^ 2)) / fl = r ^ 2 := by
  subst efl
  field_simp
  ring

/-- For a fully bare start and fixed scaled fluence x, the derivative of the bare fraction with respect to the cross-section ratio r, at r = 0, is 1 − (1 + x)·exp(−x). -/
theorem bare_start_derivative_in_ratio_at_zero (x : ℝ) (hx : 0 < x) :
    deriv (fun r ↦ (r + exp ((-(1 + r)) * x)) / (1 + r)) 0 = 1 - (1 + x) * exp (-x) := by
  have hder : HasDerivAt (fun r ↦ (r + exp ((-(1 + r)) * x)) / (1 + r)) _ 0 :=
    ((hasDerivAt_id' _).fun_add (((hasDerivAt_id' _).const_add 1).fun_neg.mul_const x).exp).fun_div ((hasDerivAt_id' _).const_add 1) (by positivity)
  rw [hder.deriv]
  ring

/-- For the Arrhenius ratio r = A·exp(−z), with z = ΔE/(k_B·T), the floor equals A/(A + exp(z)). -/
theorem floor_for_arrhenius_cross_sections (z A fT : ℝ) (hz : 0 < z) (hA : 0 < A) (efT : fT = A / (A + exp z)) :
    A * exp (-z) / (1 + A * exp (-z)) = fT := by
  subst efT
  simp only [Real.exp_add, Real.exp_sub, Real.exp_neg]
  field_simp
  ring

/-- With z = ΔE/k_B, the derivative of the logarithm of the floor A/(A + exp(z/y)) with respect to the temperature y equals (1 − floor)·(z/y)/y. -/
theorem temperature_derivative_of_log_floor (y z A : ℝ) (hy : 0 < y) (hz : 0 < z) (hA : 0 < A) :
    deriv (fun y ↦ log (A / (A + exp (z / y)))) y = (1 - A / (A + exp (z / y))) * (z / y) / y := by
  have hder : HasDerivAt (fun y ↦ log (A / (A + exp (z / y)))) _ y :=
    ((hasDerivAt_const _ A).fun_div (((hasDerivAt_const _ z).fun_div (hasDerivAt_id' _) (by positivity)).exp.const_add A) (by positivity)).log (by positivity)
  rw [hder.deriv]
  field_simp
  ring

/-- The derivative of the floor A/(A + exp(z)) with respect to z = ΔE/(k_B·T), at the high-temperature end z = 0, is −A/(1 + A)². -/
theorem floor_slope_in_scaled_barrier_at_zero (A : ℝ) (hA : 0 < A) :
    deriv (fun z ↦ A / (A + exp z)) 0 = (-A) / (1 + A) ^ 2 := by
  have hder : HasDerivAt (fun z ↦ A / (A + exp z)) _ 0 :=
    (hasDerivAt_const _ A).fun_div ((hasDerivAt_id' _).exp.const_add A) (by positivity)
  rw [hder.deriv]
  simp
  ring

end ThePassivationFloorOfASi
